import Mathlib

/-!
# Rotation of two exchange-coupled sublattices in a ferrimagnet

Two uniform sublattice magnetizations M₁ and M₂ of fixed length interact only through the exchange energy density el·M₁·M₂, without anisotropy, applied or demagnetizing field, or damping. Their equations of motion are dM₁/dt = ga·el·M₁×M₂ and dM₂/dt = −gb·el·M₁×M₂, where el is the exchange constant and ga, gb are the gyromagnetic ratios of sublattices 1 and 2.

The z axis lies along the conserved vector S = M₁/ga + M₂/gb, whose z component is sz. The trial motion is a rotation about z with signed angular velocity wz. In it, M₁ has the transverse length ua and the constant z component va. At time t, x1 and y1 are the transverse components of M₁, and x2, y2, z2 are the components of M₂.
-/

open Real

namespace RotationOfTwoExchangeCoupledSublattices

/-- For the rotation about S, the time derivative of the x component of M₁ equals the x component of ga·el·M₁×M₂. -/
theorem rotating_m1_satisfies_x_equation_of_motion (el ga gb t sz ua va wz y1 y2 z2 : ℝ) (hel : 0 < el) (hga : 0 < ga) (hgb : 0 < gb)
    (ht : 0 < t) (hsz : 0 < sz) (hua : 0 < ua) (hva : 0 < va)
    (ewz : wz = (-el) * ga * gb * sz) (ey1 : y1 = ua * sin (wz * t))
    (ey2 : y2 = (-gb) * y1 / ga) (ez2 : z2 = gb * (sz - va / ga)) :
    deriv (fun t ↦ ua * cos ((-el) * ga * gb * sz * t)) t = ga * el * (y1 * z2 - va * y2) := by
  subst ez2 ey2 ey1 ewz
  have hder : HasDerivAt (fun t ↦ ua * cos ((-el) * ga * gb * sz * t)) _ t :=
    ((hasDerivAt_id' _).const_mul ((-el) * ga * gb * sz)).cos.const_mul ua
  rw [hder.deriv]
  ring

/-- For the rotation about S, the time derivative of the y component of M₁ equals the y component of ga·el·M₁×M₂. -/
theorem rotating_m1_satisfies_y_equation_of_motion (el ga gb t sz ua va wz x1 x2 z2 : ℝ) (hel : 0 < el) (hga : 0 < ga) (hgb : 0 < gb)
    (ht : 0 < t) (hsz : 0 < sz) (hua : 0 < ua) (hva : 0 < va)
    (ewz : wz = (-el) * ga * gb * sz) (ex1 : x1 = ua * cos (wz * t))
    (ex2 : x2 = (-gb) * x1 / ga) (ez2 : z2 = gb * (sz - va / ga)) :
    deriv (fun t ↦ ua * sin ((-el) * ga * gb * sz * t)) t = ga * el * (va * x2 - x1 * z2) := by
  subst ez2 ex2 ex1 ewz
  have hder : HasDerivAt (fun t ↦ ua * sin ((-el) * ga * gb * sz * t)) _ t :=
    ((hasDerivAt_id' _).const_mul ((-el) * ga * gb * sz)).sin.const_mul ua
  rw [hder.deriv]
  ring

/-- For the same rotation, the time derivative of the x component of M₂ equals the x component of −gb·el·M₁×M₂. -/
theorem rotating_m2_satisfies_x_equation_of_motion (el ga gb t sz ua va wz y1 y2 z2 : ℝ) (hel : 0 < el) (hga : 0 < ga) (hgb : 0 < gb)
    (ht : 0 < t) (hsz : 0 < sz) (hua : 0 < ua) (hva : 0 < va)
    (ewz : wz = (-el) * ga * gb * sz) (ey1 : y1 = ua * sin (wz * t))
    (ey2 : y2 = (-gb) * y1 / ga) (ez2 : z2 = gb * (sz - va / ga)) :
    deriv (fun t ↦ (-gb) * (ua * cos ((-el) * ga * gb * sz * t)) / ga) t = (-gb) * el * (y1 * z2 - va * y2) := by
  subst ez2 ey2 ey1 ewz
  have hder : HasDerivAt (fun t ↦ (-gb) * (ua * cos ((-el) * ga * gb * sz * t)) / ga) _ t :=
    ((((hasDerivAt_id' _).const_mul ((-el) * ga * gb * sz)).cos.const_mul ua).const_mul (-gb)).div_const ga
  rw [hder.deriv]
  field_simp
  ring

/-- For the same rotation, the time derivative of the y component of M₂ equals the y component of −gb·el·M₁×M₂. -/
theorem rotating_m2_satisfies_y_equation_of_motion (el ga gb t sz ua va wz x1 x2 z2 : ℝ) (hel : 0 < el) (hga : 0 < ga) (hgb : 0 < gb)
    (ht : 0 < t) (hsz : 0 < sz) (hua : 0 < ua) (hva : 0 < va)
    (ewz : wz = (-el) * ga * gb * sz) (ex1 : x1 = ua * cos (wz * t))
    (ex2 : x2 = (-gb) * x1 / ga) (ez2 : z2 = gb * (sz - va / ga)) :
    deriv (fun t ↦ (-gb) * (ua * sin ((-el) * ga * gb * sz * t)) / ga) t = (-gb) * el * (va * x2 - x1 * z2) := by
  subst ez2 ex2 ex1 ewz
  have hder : HasDerivAt (fun t ↦ (-gb) * (ua * sin ((-el) * ga * gb * sz * t)) / ga) _ t :=
    ((((hasDerivAt_id' _).const_mul ((-el) * ga * gb * sz)).sin.const_mul ua).const_mul (-gb)).div_const ga
  rw [hder.deriv]
  field_simp
  ring

end RotationOfTwoExchangeCoupledSublattices
